# Two long-range models give the same dynamical matrix at all wave vectors, Fourier-interpolated from a (2R+1)-point grid, exactly when they differ by a trigonometric polynomial of degree at most R

## A long-range model as an arbitrary function

The dynamical matrix $D(q)$ of a polar crystal is computed at a few wave vectors and interpolated in between, with its slowly decaying dipole–dipole part described by a separate model $A(q)$; here $A$ may be any function of $q$, with no Ewald formula built in. The wave vector runs along one dimension, and the lattice constant is one.

Dipole–dipole force constants fall off too slowly for a coarse grid to capture them. One therefore subtracts $A$, interpolates the remainder and adds $A$ back. If $A$ comes from an Ewald construction, it may depend on the parameter that separates long-range from short-range terms. Which changes of $A$ leave the interpolated matrix alone?

## The interpolation and its invariance

Fix a natural number $R$ and put $N=2R+1$, $q_j=2\pi j/N$ for $j=0,\dots,2R$, and $w_m(q)=e^{\mathrm{i}mq}$. For a function $f$ define

$$\Phi_m(f)=\frac1N\sum_{j=0}^{2R}w_{-m}(q_j)f(q_j),\qquad (If)(q)=\sum_{m=-R}^{R}w_m(q)\,\Phi_m(f).$$

The interpolated matrix is $F_A=I(D-A)+A$. Then:

- $F_A(q_k)=D(q_k)$ at every grid point, for any $A$.
- $F_{A'}=F_A$ at all $q$ if and only if $A'-A$ is a trigonometric polynomial of degree at most $R$.
- For scalar functions, adding $w_{R+1}$ to $A$ changes $F_A$ by $w_{R+1}-w_{-R}$.

For phonon calculations this identifies the changes of long-range model that leave the interpolated dynamical matrix, and hence its dispersion, unchanged, for a one-dimensional, uniform grid with an odd number of points and the same harmonics, $|m|\le R$, in every matrix element. Codes that choose the nearest periodic images separately for each pair of atoms can use different harmonics for different pairs, and the condition does not carry over to them unchanged.

## Derivation from a geometric sum

**Orthogonality.** Let $d$ be an integer with $0<|d|\le 2R$, and let $z=w_d(q_1)=e^{2\pi\mathrm{i}d/N}$. Then $z^N=1$, while $z\neq1$ because $N$ does not divide $d$. From $(1-z)\sum_{j=0}^{2R}z^j=1-z^N=0$ it follows that $\sum_j w_d(q_j)=0$.

**Grid values.** Exchanging the two sums gives

$$(If)(q_k)=\frac1N\sum_{j=0}^{2R}\Big[\sum_{m=-R}^{R}w_m(q_k)w_{-m}(q_j)\Big]f(q_j).$$

For $j=k$ the bracket is $N$. For $j\ne k$, put $m=i-R$; the bracket becomes

$$w_{j-k}(q_R)\sum_{i=0}^{2R}w_{k-j}(q_i)=0.$$

So $(If)(q_k)=f(q_k)$, and $F_A(q_k)=D(q_k)-A(q_k)+A(q_k)=D(q_k)$.

**Polynomials.** Let $P=\sum_{|n|\le R}w_n c_n$. Then

$$\Phi_m(P)=\frac1N\sum_{|n|\le R}\Big[\sum_{j=0}^{2R}w_{n-m}(q_j)\Big]c_n=c_m\qquad(|m|\le R),$$

since $|n-m|\le2R$. Hence $IP=P$ at every $q$.

**Change of model.** Put $P=A'-A$. Since $I$ is linear, $F_{A'}-F_A=P-IP$. If $P$ is a polynomial of degree at most $R$, this vanishes. Conversely, if it vanishes, then $P=IP$, and every interpolant is such a polynomial.

**The first excluded harmonic.** On the grid $w_{2R+1}(q_j)=e^{2\pi\mathrm{i}j}=1$, so $w_{R+1}$ and $w_{-R}$ have the same samples. Therefore $Iw_{R+1}=Iw_{-R}=w_{-R}$, and the change is $w_{R+1}-w_{-R}$. For $R=0$ this is $e^{\mathrm{i}q}-1$, which vanishes at the only grid point, $q=0$, but not identically. A single complex harmonic added to a real scalar model breaks Hermiticity, so it is a mathematical building block and not a physical change of model; adding the real combination $w_{R+1}+w_{-R-1}$ changes $F_A$ by $2\cos((R+1)q)-2\cos(Rq)$.

## Reading the Lean statements

`D` and `A` are functions `ℝ → V`, where `V` is any complex vector space; complex $3s\times3s$ matrices for $s$ atoms per cell are one choice. Neither Hermiticity nor periodicity is assumed. `grid R j` is $q_j$, `wave m q` is $w_m(q)$, `interp` is $I$ and `polarInterp R D A` is $F_A$. `forceConstant` is $\Phi_m$; for a dynamical matrix given by a lattice Fourier series, it is the sum of the mass-weighted force constants at all lattice distances that differ from $m$ by a multiple of $N$.

`polarInterp_grid` is the first claim, with `k < 2 * R + 1` selecting the grid points. `polarInterp_eq_iff` is the second: `trigPoly R c` uses only the coefficients `c m` with $|m|\le R$. `polarInterp_add_wave` is the third, with `V` equal to `ℂ`.

The step left to the physics is from an actual Ewald parameter to the condition on $A'-A$. Changing the parameter typically moves a rapidly decaying real-space term into or out of $A$. Its tail beyond distance $R$ is generally not zero, but it is small when $R$ is large compared with the decay length; independence is then approximate.

```lean
import Mathlib

open Finset

namespace PolarFourierInterpolation

noncomputable section

variable {V : Type*} [AddCommGroup V] [Module ℂ V]

/-- The wave vector `q_j = 2πj/(2R+1)` of the sampling grid (lattice constant one). -/
def grid (R j : ℕ) : ℝ := 2 * Real.pi * j / (2 * R + 1)

/-- The lattice harmonic `exp(i m q)`. -/
def wave (m : ℤ) (q : ℝ) : ℂ := Complex.exp (Complex.I * m * q)

/-- The trigonometric polynomial of degree at most `R` with coefficients `c m`, `|m| ≤ R`. -/
def trigPoly (R : ℕ) (c : ℤ → V) (q : ℝ) : V :=
  ∑ m ∈ Icc (-(R : ℤ)) R, wave m q • c m

/-- The discrete Fourier coefficient of `f` with index `m`, computed from the values of `f` on the
grid. -/
def forceConstant (R : ℕ) (f : ℝ → V) (m : ℤ) : V :=
  (2 * (R : ℂ) + 1)⁻¹ • ∑ j ∈ range (2 * R + 1), wave (-m) (grid R j) • f (grid R j)

/-- Fourier interpolation of `f` from its values on the grid. -/
def interp (R : ℕ) (f : ℝ → V) (q : ℝ) : V := trigPoly R (forceConstant R f) q

/-- Interpolation of the dynamical matrix `D` with a long-range model `A`: subtract `A`,
interpolate the remainder, and add `A` back. -/
def polarInterp (R : ℕ) (D A : ℝ → V) (q : ℝ) : V :=
  interp R (fun k => D k - A k) q + A q

/-- The grid spacing divides the Brillouin zone into `2R+1` equal parts:
`(2R+1) q_j = 2πj`. -/
theorem grid_mul (R j : ℕ) :
    ((grid R j : ℝ) : ℂ) * (2 * (R : ℂ) + 1) = 2 * Real.pi * j := by
  have hN : 2 * (R : ℂ) + 1 ≠ 0 := by exact_mod_cast (by omega : 2 * R + 1 ≠ 0)
  unfold grid
  push_cast
  exact div_mul_cancel₀ _ hN

/-- The product of two lattice harmonics is the harmonic of the summed index. -/
theorem wave_mul (m n : ℤ) (q : ℝ) : wave m q * wave n q = wave (m + n) q := by
  simp only [wave, ← Complex.exp_add]
  congr 1
  push_cast
  ring

/-- A harmonic of nonzero index `|d| ≤ 2R` sums to zero over the grid. -/
theorem sum_wave_grid (R : ℕ) (d : ℤ) (h0 : d ≠ 0) (h1 : -(2 * (R : ℤ)) ≤ d)
    (h2 : d ≤ 2 * R) : ∑ j ∈ range (2 * R + 1), wave d (grid R j) = 0 := by
  have hN : 2 * (R : ℂ) + 1 ≠ 0 := by exact_mod_cast (by omega : 2 * R + 1 ≠ 0)
  -- the summands are powers of one root of unity
  have hp : ∀ j : ℕ, wave d (grid R j) = wave d (grid R 1) ^ j := by
    intro j
    simp only [wave, grid]
    rw [← Complex.exp_nat_mul]
    congr 1
    push_cast
    ring
  have hone : wave d (grid R 1) ^ (2 * R + 1) = 1 := by
    have hg : ((grid R (2 * R + 1) : ℝ) : ℂ) = 2 * Real.pi := by
      apply mul_right_cancel₀ hN
      have := grid_mul R (2 * R + 1)
      push_cast at this
      linear_combination this
    rw [← hp, wave, Complex.exp_eq_one_iff]
    exact ⟨d, by rw [hg]; ring⟩
  -- this root differs from one, since `2R+1` does not divide `d`
  have hne : wave d (grid R 1) ≠ 1 := by
    intro h
    rw [wave, Complex.exp_eq_one_iff] at h
    obtain ⟨n, hn⟩ := h
    have hg := grid_mul R 1
    rw [Nat.cast_one] at hg
    have hc : (d : ℂ) = (2 * (R : ℂ) + 1) * n := by
      apply mul_left_cancel₀ Complex.two_pi_I_ne_zero
      linear_combination (2 * (R : ℂ) + 1) * hn - Complex.I * d * hg
    have hd : (2 * (R : ℤ) + 1) ∣ d := ⟨n, by exact_mod_cast hc⟩
    rcases lt_or_gt_of_ne h0 with h3 | h3
    · have := Int.le_of_dvd (by omega : 0 < -d) ((dvd_neg).mpr hd)
      omega
    · have := Int.le_of_dvd h3 hd
      omega
  have hs := mul_neg_geom_sum (wave d (grid R 1)) (2 * R + 1)
  rw [hone, sub_self] at hs
  rw [Finset.sum_congr rfl (fun j _ => hp j)]
  exact (mul_eq_zero.mp hs).resolve_left (sub_ne_zero.mpr (Ne.symm hne))

/-- Fourier interpolation returns the sampled value at each of the `2R+1` grid points. -/
theorem interp_grid (R : ℕ) (f : ℝ → V) (k : ℕ) (hk : k < 2 * R + 1) :
    interp R f (grid R k) = f (grid R k) := by
  have hN : 2 * (R : ℂ) + 1 ≠ 0 := by exact_mod_cast (by omega : 2 * R + 1 ≠ 0)
  have w0 : ∀ q, wave 0 q = 1 := by intro q; simp [wave]
  have hsum : interp R f (grid R k) = (2 * (R : ℂ) + 1)⁻¹ • ∑ j ∈ range (2 * R + 1),
      (∑ m ∈ Icc (-(R : ℤ)) R, wave m (grid R k) * wave (-m) (grid R j)) • f (grid R j) := by
    simp only [interp, trigPoly, forceConstant, Finset.smul_sum, Finset.sum_smul, smul_smul]
    rw [Finset.sum_comm]
    refine Finset.sum_congr rfl fun j _ => Finset.sum_congr rfl fun m _ => ?_
    congr 1
    ring
  rw [hsum, Finset.sum_eq_single k]
  · have hc : ((R : ℤ) + 1 - -(R : ℤ)).toNat = 2 * R + 1 := by omega
    have hs : ∑ m ∈ Icc (-(R : ℤ)) R, wave m (grid R k) * wave (-m) (grid R k)
        = 2 * (R : ℂ) + 1 := by
      simp only [wave_mul, add_neg_cancel, w0, Finset.sum_const, Int.card_Icc, hc,
        nsmul_eq_mul, mul_one, Nat.cast_add, Nat.cast_mul, Nat.cast_ofNat, Nat.cast_one]
    rw [hs, smul_smul, inv_mul_cancel₀ hN, one_smul]
  · intro j hj hne
    have hj' := Finset.mem_range.mp hj
    -- exchange the roles of harmonic index and grid index
    have e : ∑ m ∈ Icc (-(R : ℤ)) R, wave m (grid R k) * wave (-m) (grid R j)
        = ∑ i ∈ range (2 * R + 1),
          wave ((k : ℤ) - j) (grid R i) * wave ((j : ℤ) - k) (grid R R) := by
      symm
      refine Finset.sum_nbij' (fun i : ℕ => (i : ℤ) - R) (fun m : ℤ => (m + R).toNat)
        ?_ ?_ ?_ ?_ ?_
      iterate 4
        · intro a ha
          simp only [Finset.mem_range, Finset.mem_Icc] at ha ⊢
          omega
      · intro i _
        simp only [wave, grid, ← Complex.exp_add]
        congr 1
        push_cast
        ring
    rw [e, ← Finset.sum_mul, sum_wave_grid R _ (by omega) (by omega) (by omega),
      zero_mul, zero_smul]
  · intro h
    exact absurd (Finset.mem_range.mpr hk) h

/-- Fourier interpolation reproduces a trigonometric polynomial of degree at most `R` at
every wave vector. -/
theorem interp_trigPoly (R : ℕ) (c : ℤ → V) (q : ℝ) :
    interp R (trigPoly R c) q = trigPoly R c q := by
  have hN : 2 * (R : ℂ) + 1 ≠ 0 := by exact_mod_cast (by omega : 2 * R + 1 ≠ 0)
  have w0 : ∀ q, wave 0 q = 1 := by intro q; simp [wave]
  unfold interp
  rw [trigPoly, trigPoly]
  refine Finset.sum_congr rfl fun m hm => ?_
  congr 1
  have hm' := Finset.mem_Icc.mp hm
  have hsum : forceConstant R (trigPoly R c) m = (2 * (R : ℂ) + 1)⁻¹ •
      ∑ n ∈ Icc (-(R : ℤ)) R,
        (∑ j ∈ range (2 * R + 1), wave (-m) (grid R j) * wave n (grid R j)) • c n := by
    simp only [trigPoly, forceConstant, Finset.smul_sum, Finset.sum_smul, smul_smul]
    exact Finset.sum_comm
  -- orthogonality on the grid leaves only `n = m`
  rw [hsum, Finset.sum_eq_single m]
  · have hs : ∑ j ∈ range (2 * R + 1), wave (-m) (grid R j) * wave m (grid R j)
        = 2 * (R : ℂ) + 1 := by
      simp only [wave_mul, neg_add_cancel, w0, Finset.sum_const, Finset.card_range,
        nsmul_eq_mul, mul_one, Nat.cast_add, Nat.cast_mul, Nat.cast_ofNat, Nat.cast_one]
    rw [hs, smul_smul, inv_mul_cancel₀ hN, one_smul]
  · intro n hn hne
    have hn' := Finset.mem_Icc.mp hn
    simp only [wave_mul]
    rw [sum_wave_grid R _ (by omega) (by omega) (by omega), zero_smul]
  · intro h
    exact absurd hm h

/-- Fourier interpolation of a difference is the difference of the interpolations. -/
theorem interp_sub (R : ℕ) (f g : ℝ → V) (q : ℝ) :
    interp R (fun k => f k - g k) q = interp R f q - interp R g q := by
  simp only [interp, trigPoly, forceConstant, smul_sub, Finset.sum_sub_distrib]

/-- With any long-range model `A`, the interpolated dynamical matrix equals `D` at each of
the `2R+1` grid points. -/
theorem polarInterp_grid (R : ℕ) (D A : ℝ → V) (k : ℕ) (hk : k < 2 * R + 1) :
    polarInterp R D A (grid R k) = D (grid R k) := by
  rw [polarInterp, interp_grid R _ k hk, sub_add_cancel]

/-- Two long-range models `A` and `A'` give the same interpolated dynamical matrix at all wave
vectors exactly when they differ by a trigonometric polynomial of degree at most `R`. -/
theorem polarInterp_eq_iff (R : ℕ) (D A A' : ℝ → V) :
    (∀ q, polarInterp R D A' q = polarInterp R D A q) ↔
      ∃ c : ℤ → V, ∀ q, A' q - A q = trigPoly R c q := by
  constructor
  · intro h
    -- the difference of the models equals its own interpolation
    refine ⟨forceConstant R (fun k => A' k - A k), fun q => ?_⟩
    change A' q - A q = interp R (fun k => A' k - A k) q
    have hq := h q
    simp only [polarInterp, interp_sub] at hq
    rw [interp_sub]
    linear_combination (norm := module) hq
  · rintro ⟨c, hc⟩ q
    have hfun : (fun k => A' k - A k) = trigPoly R c := funext hc
    have h2 : interp R (fun k => A' k - A k) q = A' q - A q := by
      rw [hfun, interp_trigPoly, hc q]
    rw [interp_sub] at h2
    simp only [polarInterp, interp_sub]
    linear_combination (norm := module) -h2

/-- Aliasing: adding the harmonic of index `R+1` to a scalar long-range model changes the
interpolated result by `exp(i(R+1)q) - exp(-iRq)`. -/
theorem polarInterp_add_wave (R : ℕ) (D A : ℝ → ℂ) (q : ℝ) :
    polarInterp R D (fun k => A k + wave (R + 1) k) q - polarInterp R D A q
      = wave (R + 1) q - wave (-R) q := by
  -- harmonics `R+1` and `-R` agree on the grid
  have hg : ∀ j : ℕ, wave (R + 1) (grid R j) = wave (-R) (grid R j) := by
    intro j
    have h1 : wave (2 * R + 1) (grid R j) = 1 := by
      rw [wave, Complex.exp_eq_one_iff]
      exact ⟨j, by push_cast; linear_combination Complex.I * grid_mul R j⟩
    have h2 : (R : ℤ) + 1 = -R + (2 * R + 1) := by ring
    rw [h2, ← wave_mul, h1, mul_one]
  have hf : forceConstant R (wave (R + 1)) = forceConstant R (wave (-R)) := by
    funext m
    simp only [forceConstant, hg]
  have ht : wave (-R) = trigPoly R (fun n : ℤ => if n = -(R : ℤ) then (1 : ℂ) else 0) := by
    funext k
    rw [trigPoly, Finset.sum_eq_single (-(R : ℤ))]
    · simp
    · intro n _ hn
      simp [hn]
    · intro h
      exact absurd (Finset.mem_Icc.mpr ⟨le_refl _, by omega⟩) h
  have hi : interp R (wave (R + 1)) q = wave (-R) q := by
    rw [interp, hf, ht]
    exact interp_trigPoly R _ q
  have hs : (fun k => D k - (A k + wave (R + 1) k))
      = fun k => (fun p => D p - A p) k - wave (R + 1) k := by
    funext k
    ring
  rw [polarInterp, polarInterp, hs, interp_sub, hi]
  ring

end

end PolarFourierInterpolation
```

```lean
#print axioms PolarFourierInterpolation.polarInterp_grid
#print axioms PolarFourierInterpolation.polarInterp_eq_iff
#print axioms PolarFourierInterpolation.polarInterp_add_wave
```

```
'PolarFourierInterpolation.polarInterp_grid' depends on axioms: [propext, Classical.choice, Quot.sound]
'PolarFourierInterpolation.polarInterp_eq_iff' depends on axioms: [propext, Classical.choice, Quot.sound]
'PolarFourierInterpolation.polarInterp_add_wave' depends on axioms: [propext, Classical.choice, Quot.sound]
```

## From the lemmas to the three results

`grid_mul` and `wave_mul` record $Nq_j=2\pi j$ and $w_mw_n=w_{m+n}$. `sum_wave_grid` is the orthogonality step: `hp` writes the summands as powers of $z$, `hone` and `hne` give $z^N=1$ and $z\ne1$, and `mul_neg_geom_sum` supplies the geometric sum.

In `interp_grid`, `Finset.sum_comm` exchanges the sums and `Finset.sum_eq_single` isolates $j=k$. The substitution $m=i-R$ is made by `Finset.sum_nbij'`. `interp_trigPoly` uses the same pattern to isolate $n=m$, and `interp_sub` provides the linearity needed for differences.

`polarInterp_grid` then cancels $A$. In `polarInterp_eq_iff`, the forward direction takes `forceConstant` of $A'-A$ as the required coefficients; the reverse direction applies `interp_trigPoly`. In `polarInterp_add_wave`, `hg` is the coincidence of samples, `ht` writes $w_{-R}$ as a polynomial with one coefficient, and `hi` gives $Iw_{R+1}=w_{-R}$.

## Higher harmonics and points beyond the grid

The aliasing argument extends to any integer $n$: adding $w_n$ to a scalar $A$ changes $F_A$ by $w_n-w_r$, where $r$ is the integer in $[-R,R]$ that differs from $n$ by a multiple of $N$.

Without the bound `k < 2 * R + 1`, the grid identity can fail for a non-periodic $D-A$. For a purely mathematical example, not a physical dynamical matrix, take $R=0$, $A=0$, $D(q)=q$ and $k=1$. The interpolant is the constant $D(0)=0$, whereas $D(q_1)=2\pi$. If $D-A$ has period $2\pi$, the identity holds for every $k$.
